import Mathlib

/-!
# First-order desorption during a purge

Intact metal amidinate molecules are adsorbed on an oxide surface, and a purge begins at time zero. All molecules desorb independently with the same first-order rate constant, at constant temperature. They do not readsorb, no new ones arrive, and none react or decompose.

In the first theorem, t is the time since the start of the purge and k is the desorption rate constant. The expected fraction of the initial molecules still adsorbed is exp(−k t).

In the second theorem, u is the absolute temperature and a is the desorption energy divided by the Boltzmann constant. The rate constant is ν exp(−a/u), with a and the prefactor ν independent of temperature. The purge may lose at most a fraction ε of the initial molecules, with 0 < ε < 1, and v is ν/(−ln(1 − ε)). The longest allowed purge time is then exp(a/u)/v.
-/

open Real

namespace FirstOrderDesorptionDuringAPurge

/-- The time derivative of the remaining fraction exp(−k t) is −k times that fraction. -/
theorem deriv_remaining_fraction_eq_neg_rate_mul (t k : ℝ) (ht : 0 < t) (hk : 0 < k) :
    deriv (fun t ↦ exp ((-k) * t)) t = (-k) * exp ((-k) * t) := by
  have hder : HasDerivAt (fun t ↦ exp ((-k) * t)) _ t :=
    ((hasDerivAt_id' _).const_mul (-k)).exp
  rw [hder.deriv]
  ring

/-- The derivative of the logarithm of the longest allowed purge time with respect to the temperature u is −a/u². -/
theorem deriv_log_longest_purge_wrt_temperature (u v a : ℝ) (hu : 0 < u) (hv : 0 < v) (ha : 0 < a) :
    deriv (fun u ↦ log (exp (a / u) / v)) u = (-a) / u ^ 2 := by
  have hder : HasDerivAt (fun u ↦ log (exp (a / u) / v)) _ u :=
    (((hasDerivAt_const _ a).fun_div (hasDerivAt_id' _) (by positivity)).exp.div_const v).log (by positivity)
  rw [hder.deriv]
  field_simp
  ring

end FirstOrderDesorptionDuringAPurge
